import Mathlib

/-!
# Electronic heat conduction across grain boundaries

In a model metal, electrons carry heat across grain boundaries that are planes perpendicular to the heat flow. The electron gas is degenerate with a spherical Fermi surface, and all heat-carrying electrons share the background relaxation time t. The absolute value of the cosine of the angle between an electron's velocity and the heat flow is x. The dimensionless boundary parameter is s = (L/D)·r/(1 − r), with background mean free path L, grain size D and reflection parameter r. The model assigns boundary reflection the relaxation rate s/(t·x), which adds to the background rate 1/t. The ratio of the electronic thermal conductivity with boundaries to that without them is then 3 times the integral of x³/(x + s) over x from 0 to 1.
-/

open Real

namespace ElectronicHeatConductionAcrossGrainBoundaries

/-- When the background rate 1/t and the grain-boundary rate s/(t·x) add, the reciprocal of their sum is the relaxation time t·x/(x + s). -/
theorem relaxation_time_with_grain_boundaries (x s t : ℝ) (hx : 0 < x) (hs : 0 < s) (ht : 0 < t) :
    1 / (1 / t + s / (t * x)) = t * x / (x + s) := by
  field_simp

/-- The integrand x³/(x + s) of the conductivity ratio equals the polynomial x² − s·x + s² minus the remainder term s³/(x + s). -/
theorem conductivity_integrand_polynomial_division (x s : ℝ) (hx : 0 < x) (hs : 0 < s) :
    x ^ 2 - s * x + s ^ 2 - s ^ 3 / (x + s) = x ^ 3 / (x + s) := by
  field_simp
  ring

end ElectronicHeatConductionAcrossGrainBoundaries
